import Mathlib

/-!
# Passivation and dissociation of Si–H bonds at the Si/SiO₂ interface

Silicon centres P with an unpaired bond at a Si/SiO₂ interface are passivated by P + H₂ → PH + H and restored by PH → P + H. The H₂ concentration is constant, and released H does not react with the centres. At fixed temperature, a is the passivation rate per bare centre (rate constant times H₂ concentration) and d the dissociation rate per passivated centre. The bare fraction is n0 at time zero and nt at time t. At b = 1/(k_B·T) these rates are ab and db, with sum lb, activation energies u1 and v1, and constant prefactors p1 (including the H₂ concentration) and q1. The energies of P, PH, H and H₂ are eP, ePH, eH and eHH; s1 and s2 are the energies of the barrier tops of passivation and dissociation.
-/

open Real

namespace PassivationAndDissociationOfSiH

/-- The exponential relaxation of the bare fraction towards d/(a + d) satisfies the rate equation with loss by passivation and gain by dissociation. -/
theorem bare_fraction_satisfies_rate_equation (a d t n0 nt : ℝ) (ha : 0 < a) (hd : 0 < d) (ht : 0 < t) (hn0 : 0 < n0)
    (ent : nt = d / (a + d) + (n0 - d / (a + d)) * exp ((-(a + d)) * t)) :
    deriv (fun t ↦ d / (a + d) + (n0 - d / (a + d)) * exp ((-(a + d)) * t)) t = (-a) * nt + d * (1 - nt) := by
  subst ent
  have hder : HasDerivAt (fun t ↦ d / (a + d) + (n0 - d / (a + d)) * exp ((-(a + d)) * t)) _ t :=
    (((hasDerivAt_id' _).const_mul (-(a + d))).exp.const_mul (n0 - d / (a + d))).const_add (d / (a + d))
  rw [hder.deriv]
  field_simp
  ring

/-- At time zero, the exponential expression for the bare fraction equals n0. -/
theorem bare_fraction_initial_value (a d n0 : ℝ) (ha : 0 < a) (hd : 0 < d) (hn0 : 0 < n0) :
    d / (a + d) + (n0 - d / (a + d)) * exp ((-(a + d)) * 0) = n0 := by
  norm_num

/-- At the bare fraction d/(a + d), passivation and dissociation run at the same rate per centre, counted over all centres. -/
theorem steady_state_reaction_rates_equal (a d : ℝ) (ha : 0 < a) (hd : 0 < d) :
    a * d / (a + d) = d * (1 - d / (a + d)) := by
  field_simp
  ring

/-- The derivative of the steady-state bare fraction with respect to b = 1/(k_B·T) is minus the difference of the activation energies, v1 − u1, times the product of the two rates divided by the square of their sum. -/
theorem steady_state_fraction_deriv_inverse_temperature (b p1 q1 u1 v1 ab db lb : ℝ) (hb : 0 < b) (hp1 : 0 < p1) (hq1 : 0 < q1) (hu1 : 0 < u1)
    (hv1 : 0 < v1) (eab : ab = p1 * exp ((-u1) * b)) (edb : db = q1 * exp ((-v1) * b))
    (elb : lb = ab + db) :
    deriv (fun b ↦ q1 * exp ((-v1) * b) / (p1 * exp ((-u1) * b) + q1 * exp ((-v1) * b))) b = (-(v1 - u1)) * ab * db / lb ^ 2 := by
  subst elb edb eab
  have hder : HasDerivAt (fun b ↦ q1 * exp ((-v1) * b) / (p1 * exp ((-u1) * b) + q1 * exp ((-v1) * b))) _ b :=
    (((hasDerivAt_id' _).const_mul (-v1)).exp.const_mul q1).fun_div ((((hasDerivAt_id' _).const_mul (-u1)).exp.const_mul p1).fun_add (((hasDerivAt_id' _).const_mul (-v1)).exp.const_mul q1)) (by positivity)
  rw [hder.deriv]
  ring

/-- The reaction energies of passivation and dissociation add up to the energy of two H atoms minus that of one H₂ molecule. -/
theorem reaction_energies_sum_to_dissociation_energy (eP ePH eH eHH : ℝ) :
    ePH + eH - eP - eHH + (eP + eH - ePH) = 2 * eH - eHH := by
  ring

/-- The barrier heights of the two reactions, measured from their reactants, add up to the dissociation energy of H₂ plus the heights of the same barriers measured from the products. -/
theorem forward_barriers_sum_eq_dissociation_energy_add_reverse_barriers (eP ePH eH eHH s1 s2 : ℝ) :
    s1 - eP - eHH + (s2 - ePH) = 2 * eH - eHH + (s1 - ePH - eH) + (s2 - eP - eH) := by
  ring

end PassivationAndDissociationOfSiH
